import Mathlib

/-!
# Spin-lock relaxation: algebraic identities for the spectral density

Spins under an on-resonance spin lock relax through a weak fluctuating coupling with exponentially decaying correlations and correlation time τ. In Redfield theory the rate 1/T₁ρ is a weighted sum of values of the spectral density j(ω) = τ/(1 + ω²τ²), with ω an angular frequency. In the theorems, u stands for ω²τ² and is assumed positive.

Two derivatives of j are taken as given. The relative curvature ω²j″/j = 2u(3u − 1)/(1 + u)², with primes denoting derivatives in ω at fixed τ, controls the leading error from neglecting the lock frequency beside the Larmor frequency. The symbol phi stands for ∂j/∂τ at fixed ω, equal to (1 − u)/(1 + u)², which enters the dependence of the rate on τ. The theorems are the algebraic identities behind the bounds |ω²j″/j| < 6 and phi ≥ −1/8.
-/

open Real

namespace SpinLockRelaxationAlgebraicIdentitiesFor

/-- Written over the denominator (1 + u)², the difference 6 − ω²j″/j has the numerator 6(1 + u)² − 2u(3u − 1), which equals 6 + 14u. -/
theorem six_minus_relative_curvature_numerator (u : ℝ) (hu : 0 < u) :
    6 * (1 + u) ^ 2 - 2 * u * (3 * u - 1) = 6 + 14 * u := by
  ring

/-- Written over the denominator (1 + u)², the sum 6 + ω²j″/j has the numerator 6(1 + u)² + 2u(3u − 1), which equals 6 + 10u + 12u². -/
theorem six_plus_relative_curvature_numerator (u : ℝ) (hu : 0 < u) :
    6 * (1 + u) ^ 2 + 2 * u * (3 * u - 1) = 6 + 10 * u + 12 * u ^ 2 := by
  ring

/-- For u > 0, the slope phi = (1 − u)/(1 + u)² of the spectral density with respect to the correlation time satisfies phi + 1/8 = (u − 3)²/(8(1 + u)²). -/
theorem spectral_density_tau_slope_add_one_eighth_eq_square_ratio (u phi : ℝ) (hu : 0 < u) (ephi : phi = (1 - u) / (1 + u) ^ 2) :
    phi + 1 / 8 = (u - 3) ^ 2 / (8 * (1 + u) ^ 2) := by
  subst ephi
  field_simp
  ring

end SpinLockRelaxationAlgebraicIdentitiesFor
